import Mathlib

/-!
# Autocorrelation times of a ring-polymer mode under Langevin friction

In thermostatted ring-polymer molecular dynamics, each internal mode in a harmonic well is a Langevin oscillator in thermal equilibrium. In the theorems, Om is its angular frequency Ω > 0 and g is its friction rate γ > 0, the friction force being −γP for momentum P. An autocorrelation time is the integral, from zero to infinity, of a fluctuation's autocorrelation function normalised to 1 at t = 0.

Three results of the Langevin dynamics are taken as given. The energy has autocorrelation time τ_E = 1/γ + γ/(4Ω²). The potential energy has τ_V = 1/(2γ) + γ/(2Ω²). The normalised potential-energy autocorrelation, which is the square of the normalised position autocorrelation, has the Laplace transform L(s) = [(s + γ)(s + 2γ) + 2Ω²] / ((s + γ)[s(s + 2γ) + 4Ω²]).
-/

open Real

namespace AutocorrelationTimesOfARingPolymer

/-- For positive γ and Ω, the energy autocorrelation time 1/γ + γ/(4Ω²) equals 1/Ω + (γ − 2Ω)²/(4γΩ²). -/
theorem energy_autocorrelation_time_completed_square (g Om : ℝ) (hg : 0 < g) (hOm : 0 < Om) :
    1 / g + g / (4 * Om ^ 2) = 1 / Om + (g - 2 * Om) ^ 2 / (4 * g * Om ^ 2) := by
  field_simp
  ring

/-- For positive γ and Ω, the potential-energy autocorrelation time 1/(2γ) + γ/(2Ω²) equals 1/Ω + (γ − Ω)²/(2γΩ²). -/
theorem potential_energy_autocorrelation_time_completed_square (g Om : ℝ) (hg : 0 < g) (hOm : 0 < Om) :
    1 / (2 * g) + g / (2 * Om ^ 2) = 1 / Om + (g - Om) ^ 2 / (2 * g * Om ^ 2) := by
  field_simp
  ring

/-- For positive γ and Ω, the expression for L(s) at s = 0, with its denominator nonzero, equals the potential-energy autocorrelation time 1/(2γ) + γ/(2Ω²). -/
theorem laplace_transform_at_zero_eq_potential_energy_autocorrelation_time (g Om : ℝ) (hg : 0 < g) (hOm : 0 < Om)
    (hne : (0 + g) * (0 * (0 + 2 * g) + 4 * Om ^ 2) ≠ 0) :
    ((0 + g) * (0 + 2 * g) + 2 * Om ^ 2) / ((0 + g) * (0 * (0 + 2 * g) + 4 * Om ^ 2)) = 1 / (2 * g) + g / (2 * Om ^ 2) := by
  field_simp
  ring

end AutocorrelationTimesOfARingPolymer
